import Mathlib

/-!
# Electron-phonon coupling in a two-atom spring model of NbC

Harmonic phonons in rock-salt NbC are modelled with equal isotropic nearest-neighbour springs. K is six times the spring constant, and λ is the electron-phonon coupling. The carbon and niobium masses are m1 and m2, with r = m1/m2. With N(0) the density of states at the Fermi level per spin and cell, and I_C and I_Nb the electronic matrix elements for displacing each atom, a = N(0)⟨|I_C|²⟩, b = N(0)⟨|I_Nb|²⟩ and d = Re N(0)⟨I_C*·I_Nb⟩, averaged over the Fermi surface; s = b/a. All scattering has one value of g, the mean over x, y, z of cos(q_i L/2), with q the phonon wavevector and L the cubic lattice constant. The model then gives λK = (a + b + 2gd)/(1 − g²). The sum a/m1 + b/m2 is twice the first moment of the spectral function α²F, and ⟨ω²⟩ is this sum divided by λ.
-/

open Real

namespace ElectronPhononCouplingInATwo

/-- The coupling λ, multiplied by K, splits into an in-phase term with a + b + 2d and an antiphase term with a + b − 2d. -/
theorem coupling_eq_in_phase_add_antiphase (a b d g : ℝ) (ha : 0 < a) (hb : 0 < b) (hg : 0 < g) (hne : 1 - g ^ 2 ≠ 0)
    (hne1 : 2 * (1 - g) ≠ 0) :
    (a + b + 2 * g * d) / (1 - g ^ 2) = (a + b + 2 * d) / (2 * (1 - g)) + (a + b - 2 * d) / (2 * (1 + g)) := by
  grind

/-- When the carbon-to-niobium mass ratio is set to zero, the upper phonon branch's contribution to λK equals the carbon term a. -/
theorem upper_branch_coupling_at_zero_mass_ratio (a b d g : ℝ) (ha : 0 < a) (hb : 0 < b) (hg : 0 < g)
    (hne : ((1 + 0 + √((1 - 0) ^ 2 + 4 * g ^ 2 * 0)) / 2 - (1 + 0 - √((1 - 0) ^ 2 + 4 * g ^ 2 * 0)) / 2) * ((1 + 0 + √((1 - 0) ^ 2 + 4 * g ^ 2 * 0)) / 2) ≠ 0) :
    (a * (1 - (1 + 0 - √((1 - 0) ^ 2 + 4 * g ^ 2 * 0)) / 2) + b * 0 * (0 - (1 + 0 - √((1 - 0) ^ 2 + 4 * g ^ 2 * 0)) / 2) - 2 * d * g * 0) / (((1 + 0 + √((1 - 0) ^ 2 + 4 * g ^ 2 * 0)) / 2 - (1 + 0 - √((1 - 0) ^ 2 + 4 * g ^ 2 * 0)) / 2) * ((1 + 0 + √((1 - 0) ^ 2 + 4 * g ^ 2 * 0)) / 2)) = a := by
  norm_num

/-- Subtracting the carbon term a from λK leaves (g²a + 2gd + b)/(1 − g²), which still contains a. -/
theorem coupling_sub_carbon_term (a b d g : ℝ) (ha : 0 < a) (hb : 0 < b) (hg : 0 < g) (hne : 1 - g ^ 2 ≠ 0) :
    (a + b + 2 * g * d) / (1 - g ^ 2) - a = (g ^ 2 * a + 2 * g * d + b) / (1 - g ^ 2) := by
  field_simp
  ring

/-- For d = 0, the mean square frequency ⟨ω²⟩ in units of K(1 − g²)/m1 is (1 + rs)/(1 + s). Its derivative with respect to s at s = 0 is −(1 − r). -/
theorem deriv_mean_square_frequency_at_zero_coupling_ratio (r : ℝ) (hr : 0 < r) :
    deriv (fun s ↦ (1 + r * s) / (1 + s)) 0 = -(1 - r) := by
  have hder : HasDerivAt (fun s ↦ (1 + r * s) / (1 + s)) _ 0 :=
    (((hasDerivAt_id' _).const_mul r).const_add 1).fun_div ((hasDerivAt_id' _).const_add 1) (by positivity)
  rw [hder.deriv]
  ring

/-- The logarithmic derivative of the first moment of α²F with respect to the logarithm of the carbon mass, at fixed a, b and niobium mass, is −1/(1 + m1·b/(m2·a)). -/
theorem carbon_mass_sensitivity_of_first_moment (a b m1 m2 : ℝ) (ha : 0 < a) (hb : 0 < b) (hm1 : 0 < m1) (hm2 : 0 < m2) :
    m1 * deriv (fun m1 ↦ log (a / m1 + b / m2)) m1 = (-1) / (1 + m1 * b / (m2 * a)) := by
  have hder : HasDerivAt (fun m1 ↦ log (a / m1 + b / m2)) _ m1 :=
    (((hasDerivAt_const _ a).fun_div (hasDerivAt_id' _) (by positivity)).add_const (b / m2)).log (by positivity)
  rw [hder.deriv]
  field_simp
  ring

end ElectronPhononCouplingInATwo
